import Mathlib

/-!
# Plasma abatement: unreacted gas flow and its dependence on power and total flow

A plasma destroys a target gas that makes up a fixed fraction x of the inlet gas, whose total molar flow is Q. Destruction is first order in the delivered energy per mole of total gas, with a constant characteristic energy b per mole. The power delivered up to a point along the gas path is p, and P is the power of the whole plasma, held constant as Q varies. The emission is the molar flow of target gas that leaves the plasma unreacted.

For a flow that varies slowly about its mean, u is the deviation of Q from the mean flow divided by the mean flow, and L is P divided by b times the mean flow. The expression exp(L·u/(1 + u))/(1 + u)³ is the scaled curvature: the second derivative with respect to u of the emission relative to its value at mean flow, divided by L².
-/

open Real

namespace PlasmaAbatementUnreactedGasFlowAnd

/-- The derivative of the unreacted target gas flow x·Q·exp(−p/(b·Q)) with respect to the delivered power p is minus that flow divided by b·Q. -/
theorem deriv_unreacted_flow_wrt_power (Q p b x : ℝ) (hQ : 0 < Q) (hp : 0 < p) (hb : 0 < b) (hx : 0 < x) :
    deriv (fun p ↦ x * Q * exp ((-p) / (b * Q))) p = (-x) * Q * exp ((-p) / (b * Q)) / (b * Q) := by
  have hder : HasDerivAt (fun p ↦ x * Q * exp ((-p) / (b * Q))) _ p :=
    ((hasDerivAt_id' _).fun_neg.div_const (b * Q)).exp.const_mul (x * Q)
  rw [hder.deriv]
  ring

/-- At constant power P and inlet fraction x, the derivative of the emission x·Q·exp(−P/(b·Q)) with respect to the total flow Q is x·(1 + P/(b·Q))·exp(−P/(b·Q)). -/
theorem deriv_emission_wrt_total_flow (Q P b x : ℝ) (hQ : 0 < Q) (hP : 0 < P) (hb : 0 < b) (hx : 0 < x) :
    deriv (fun Q ↦ x * Q * exp ((-P) / (b * Q))) Q = x * (1 + P / (b * Q)) * exp ((-P) / (b * Q)) := by
  have hder : HasDerivAt (fun Q ↦ x * Q * exp ((-P) / (b * Q))) _ Q :=
    ((hasDerivAt_id' _).const_mul x).fun_mul ((hasDerivAt_const _ (-P)).fun_div ((hasDerivAt_id' _).const_mul b) (by positivity)).exp
  rw [hder.deriv]
  field_simp
  ring

/-- For flows above the mean, the derivative of the scaled curvature with respect to u is the scaled curvature itself times (L − 3·(1 + u))/(1 + u)². -/
theorem deriv_scaled_curvature_wrt_flow_deviation (u L : ℝ) (hu : 0 < u) (hL : 0 < L) :
    deriv (fun u ↦ exp (L * u / (1 + u)) / (1 + u) ^ 3) u = (L - 3 * (1 + u)) / (1 + u) ^ 2 * exp (L * u / (1 + u)) / (1 + u) ^ 3 := by
  have hder : HasDerivAt (fun u ↦ exp (L * u / (1 + u)) / (1 + u) ^ 3) _ u :=
    (((hasDerivAt_id' _).const_mul L).fun_div ((hasDerivAt_id' _).const_add 1) (by positivity)).exp.fun_div (((hasDerivAt_id' _).const_add 1).fun_pow 3) (by positivity)
  rw [hder.deriv]
  field_simp
  ring

end PlasmaAbatementUnreactedGasFlowAnd
